import Mathlib

/-!
# Two-state liquid with random mixing: mean contact contribution and Gibbs energy of mirror compositions

The molecules of a one-component liquid interconvert between two local structures, A and B, and x is the fraction in state B. The states are distributed at random. Contacts between neighbours contribute additively to the Gibbs energy: eAA, eAB and eBB for one A–A, A–B and B–B contact. The Gibbs energy per molecule is g_A + kT·f, where g_A belongs to pure A, k is Boltzmann's constant, T the temperature, and

f = hf·x + x ln x + (1 − x) ln(1 − x) + w·x(1 − x).

Here hf = (g_B − g_A)/kT, with g_B belonging to pure B. The non-ideality parameter is w = z(eAB − (eAA + eBB)/2)/kT for z neighbours per molecule. The order parameter is m = 2x − 1, and fm is f at x = (1 + m)/2.
-/

open Real

namespace TwoStateLiquidWithRandomMixing

/-- For x > 0, the mean Gibbs energy of a contact, with the random-mixing weights (1 − x)², 2x(1 − x) and x², equals the linear interpolation (1 − x)·eAA + x·eBB plus the mixing term 2x(1 − x)·(eAB − (eAA + eBB)/2). -/
theorem mean_contact_contribution_eq_linear_plus_mixing_term (x eAA eAB eBB : ℝ) (hx : 0 < x) :
    (1 - x) ^ 2 * eAA + 2 * x * (1 - x) * eAB + x ^ 2 * eBB = (1 - x) * eAA + x * eBB + 2 * x * (1 - x) * (eAB - (eAA + eBB) / 2) := by
  ring

/-- For m > 0 and w > 0, the reduced Gibbs energy f at the fraction x = (1 + m)/2 minus its value at the mirror fraction x = (1 − m)/2 equals hf·m. -/
theorem reduced_gibbs_energy_difference_of_mirror_compositions (m hf w fm : ℝ) (hm : 0 < m) (hw : 0 < w)
    (efm : fm = hf * ((1 + m) / 2) + ((1 + m) / 2 * log ((1 + m) / 2) + (1 - (1 + m) / 2) * log (1 - (1 + m) / 2)) + w * ((1 + m) / 2) * (1 - (1 + m) / 2)) :
    fm - (hf * ((1 - m) / 2) + ((1 - m) / 2 * log ((1 - m) / 2) + (1 - (1 - m) / 2) * log (1 - (1 - m) / 2)) + w * ((1 - m) / 2) * (1 - (1 - m) / 2)) = hf * m := by
  subst efm
  ring

end TwoStateLiquidWithRandomMixing
